import Mathlib

/-!
# Voltage recovery of a capacitor with dielectric absorption

A linear, leak-free capacitor consists of an instantaneous capacitance C in parallel with resistor–capacitor branches. The voltage w on a branch capacitor with relaxation rate k obeys dw/dt = k(v − w), where v is the terminal voltage. Initially uncharged, the capacitor is held at voltage V for a time Ts, shorted for a time ta, then left open for a hold time ds.

The first theorem concerns a single branch of capacitance qC: x is the time since the terminals were opened and w1 is the branch voltage at opening, so charge conservation gives v = q(w1 − w).

The second concerns a continuum of branches with capacitance bC dk/k, where b is dimensionless. For a wide range of rates and weak reabsorption, the recovered voltage is approximately bVL, with L = ln[(ta + ds)(ta + Ts)/(ta(ta + ds + Ts))]. All variables in the theorems are positive.
-/

open Real

namespace VoltageRecoveryOfACapacitorWith

/-- The branch voltage w = w1 − w1(1 − exp(−(1 + q)kx))/(1 + q) and the terminal voltage v = q·w1(1 − exp(−(1 + q)kx))/(1 + q) satisfy the relaxation equation dw/dx = k(v − w). -/
theorem single_branch_open_terminal_voltages_satisfy_relaxation_equation (k x q w1 : ℝ) (hk : 0 < k) (hx : 0 < x) (hq : 0 < q) (hw1 : 0 < w1) :
    deriv (fun x ↦ w1 - w1 * (1 - exp ((-(1 + q)) * k * x)) / (1 + q)) x = k * (q * w1 * (1 - exp ((-(1 + q)) * k * x)) / (1 + q) - (w1 - w1 * (1 - exp ((-(1 + q)) * k * x)) / (1 + q))) := by
  have hder : HasDerivAt (fun x ↦ w1 - w1 * (1 - exp ((-(1 + q)) * k * x)) / (1 + q)) _ x :=
    (((((hasDerivAt_id' _).const_mul ((-(1 + q)) * k)).exp.const_sub 1).const_mul w1).div_const (1 + q)).const_sub w1
  rw [hder.deriv]
  field_simp
  ring

/-- The argument of the recovery logarithm L equals 1 + Ts·ds/(ta(ta + Ts + ds)), a form symmetric in the charging time Ts and the hold time ds. -/
theorem recovery_log_argument_symmetric_form (Ts ta ds : ℝ) (hTs : 0 < Ts) (hta : 0 < ta) (hds : 0 < ds) :
    (ta + ds) * (ta + Ts) / (ta * (ta + ds + Ts)) = 1 + Ts * ds / (ta * (ta + Ts + ds)) := by
  field_simp
  ring

end VoltageRecoveryOfACapacitorWith
